import Mathlib

/-!
# Exchange hole and exchange energy per electron of one-orbital systems

Hartree atomic units are used, with a fixed point nucleus and no relativity. The exchange hole is nₓ(𝐫,𝐫′) = P(𝐫,𝐫′)/n(𝐫) − n(𝐫′), where n is the density and P the pair density without electron repulsion.

In the first theorem, two electrons form a singlet in one real orbital φ, with positive values a = φ(𝐫) and b = φ(𝐫′). The densities n(𝐫) = 2a² and n(𝐫′) = 2b² and the pair density P = 2a²b² are taken as given.

In the second theorem, one electron has the hydrogenic ground-state density (Z³/π)exp(−2Zr), where Z is the nuclear charge and r the distance from the nucleus. Its hole is −n(𝐫′), so its exchange energy per electron, w, is minus half the Hartree potential. The resulting formula w = −[1 − (1 + Zr)exp(−2Zr)]/(2r) is a premise.
-/

open Real

namespace ExchangeHoleAndExchangeEnergyPer

/-- For a singlet with both electrons in one orbital, the exchange hole P(𝐫,𝐫′)/n(𝐫) − n(𝐫′) equals −n(𝐫′)/2 at points where the orbital is positive. -/
theorem singlet_exchange_hole_eq_neg_half_density (a b : ℝ) (ha : 0 < a) (hb : 0 < b) :
    2 * a ^ 2 * b ^ 2 / (2 * a ^ 2) - 2 * b ^ 2 = (-(2 * b ^ 2)) / 2 := by
  field_simp
  ring

/-- For positive Z and r, the hydrogenic exchange energy per electron at nuclear charge Z and distance r equals Z times its value at nuclear charge 1 and distance Zr. -/
theorem hydrogenic_exchange_energy_per_electron_scaling (r Z w : ℝ) (hr : 0 < r) (hZ : 0 < Z)
    (ew : w = (-(1 - (1 + Z * r) * exp ((-2) * Z * r))) / (2 * r)) :
    w = Z * ((-(1 - (1 + 1 * (Z * r)) * exp ((-2) * 1 * (Z * r)))) / (2 * (Z * r))) := by
  subst ew
  field_simp

end ExchangeHoleAndExchangeEnergyPer
